import Mathlib

/-!
# Sensitivities of the inferred field factor and mass in a triangular well

Electrons of charge −w in a model layer at zero temperature are confined by a hard wall at z = 0 and the potential energy wFz for z > 0. The field is F = fS·w·N/ep, with sheet density N, permittivity ep and a dimensionless field factor fS. The mass along z is mzS, independent of density.

At the density Na, where only the lowest subband is occupied, Dd is the spacing of the two lowest levels. Ll is the length (1/w)·dDd/dF, the derivative being taken with respect to a small added uniform field at fixed density. hb is the reduced Planck constant, and a = a₂ − a₁, where −a₁ and −a₂ are the first two zeros of the Airy function Ai. The formulas for fS and mzS in terms of these quantities enter as hypotheses.
-/

open Real

namespace SensitivitiesOfTheInferredFieldFactor

/-- The logarithmic derivative of the inferred field factor with respect to the level spacing is 1, with the density and the length Ll held fixed. -/
theorem field_factor_log_deriv_spacing (w Na Dd Ll ep fS : ℝ) (hw : 0 < w) (hNa : 0 < Na) (hDd : 0 < Dd) (hLl : 0 < Ll)
    (hep : 0 < ep) (efS : fS = 2 * ep * Dd / (3 * w ^ 2 * Na * Ll)) :
    Dd * deriv (fun Dd ↦ 2 * ep * Dd / (3 * w ^ 2 * Na * Ll)) Dd / fS = 1 := by
  subst efS
  have hder : HasDerivAt (fun Dd ↦ 2 * ep * Dd / (3 * w ^ 2 * Na * Ll)) _ Dd :=
    ((hasDerivAt_id' _).const_mul (2 * ep)).div_const (3 * w ^ 2 * Na * Ll)
  rw [hder.deriv]
  field_simp

/-- The logarithmic derivative of the inferred field factor with respect to the sheet density is −1, with the level spacing and the length Ll held fixed. -/
theorem field_factor_log_deriv_density (w Na Dd Ll ep fS : ℝ) (hw : 0 < w) (hNa : 0 < Na) (hDd : 0 < Dd) (hLl : 0 < Ll)
    (hep : 0 < ep) (efS : fS = 2 * ep * Dd / (3 * w ^ 2 * Na * Ll)) :
    Na * deriv (fun Na ↦ 2 * ep * Dd / (3 * w ^ 2 * Na * Ll)) Na / fS = -1 := by
  subst efS
  have hder : HasDerivAt (fun Na ↦ 2 * ep * Dd / (3 * w ^ 2 * Na * Ll)) _ Na :=
    (hasDerivAt_const _ (2 * ep * Dd)).fun_div (((hasDerivAt_id' _).const_mul (3 * w ^ 2)).mul_const Ll) (by positivity)
  rw [hder.deriv]
  field_simp
  ring

/-- The logarithmic derivative of the inferred field factor with respect to the length Ll is −1, with the level spacing and the density held fixed. -/
theorem field_factor_log_deriv_length (w Na Dd Ll ep fS : ℝ) (hw : 0 < w) (hNa : 0 < Na) (hDd : 0 < Dd) (hLl : 0 < Ll)
    (hep : 0 < ep) (efS : fS = 2 * ep * Dd / (3 * w ^ 2 * Na * Ll)) :
    Ll * deriv (fun Ll ↦ 2 * ep * Dd / (3 * w ^ 2 * Na * Ll)) Ll / fS = -1 := by
  subst efS
  have hder : HasDerivAt (fun Ll ↦ 2 * ep * Dd / (3 * w ^ 2 * Na * Ll)) _ Ll :=
    (hasDerivAt_const _ (2 * ep * Dd)).fun_div ((hasDerivAt_id' _).const_mul (3 * w ^ 2 * Na)) (by positivity)
  rw [hder.deriv]
  field_simp
  ring

/-- The logarithmic derivative of the inferred mass along z with respect to the level spacing is −1, with the length Ll held fixed. -/
theorem mass_along_z_log_deriv_spacing (hb a Dd Ll mzS : ℝ) (hhb : 0 < hb) (ha : 0 < a) (hDd : 0 < Dd) (hLl : 0 < Ll)
    (emzS : mzS = 2 * a ^ 3 * hb ^ 2 / (9 * Ll ^ 2 * Dd)) :
    Dd * deriv (fun Dd ↦ 2 * a ^ 3 * hb ^ 2 / (9 * Ll ^ 2 * Dd)) Dd / mzS = -1 := by
  subst emzS
  have hder : HasDerivAt (fun Dd ↦ 2 * a ^ 3 * hb ^ 2 / (9 * Ll ^ 2 * Dd)) _ Dd :=
    (hasDerivAt_const _ (2 * a ^ 3 * hb ^ 2)).fun_div ((hasDerivAt_id' _).const_mul (9 * Ll ^ 2)) (by positivity)
  rw [hder.deriv]
  field_simp
  ring

/-- The logarithmic derivative of the inferred mass along z with respect to the length Ll is −2, with the level spacing held fixed. -/
theorem mass_along_z_log_deriv_length (hb a Dd Ll mzS : ℝ) (hhb : 0 < hb) (ha : 0 < a) (hDd : 0 < Dd) (hLl : 0 < Ll)
    (emzS : mzS = 2 * a ^ 3 * hb ^ 2 / (9 * Ll ^ 2 * Dd)) :
    Ll * deriv (fun Ll ↦ 2 * a ^ 3 * hb ^ 2 / (9 * Ll ^ 2 * Dd)) Ll / mzS = -2 := by
  subst emzS
  have hder : HasDerivAt (fun Ll ↦ 2 * a ^ 3 * hb ^ 2 / (9 * Ll ^ 2 * Dd)) _ Ll :=
    (hasDerivAt_const _ (2 * a ^ 3 * hb ^ 2)).fun_div ((((hasDerivAt_id' _).fun_pow 2).const_mul 9).mul_const Dd) (by positivity)
  rw [hder.deriv]
  field_simp
  ring

end SensitivitiesOfTheInferredFieldFactor
